import Mathlib

/-!
# Gas absorption with an instantaneous reaction in a caustic liquor

A gas A at bulk partial pressure pp crosses a gas film with coefficient g and dissolves in a stagnant liquid film of thickness dl. There, one mole of A instantly and irreversibly consumes nn moles of hydroxide. Transport is steady and follows Fick's law, with diffusivities da of A and db of hydroxide. The depth x runs from the interface to the bulk liquor, which holds hydroxide at concentration cb and no A. Dissolved A has concentration ci at the interface and meets hydroxide in a plane at depth dl·da·ci/(da·ci + db·cb/nn). The molar flux of A per area, from gas to liquid, is flux. The liquid-film coefficient of A without reaction is l, and hh is the ratio of partial pressure to dissolved concentration of A at the interface. The critical bulk hydroxide concentration is cst = nn·g·pp·da/(l·db).
-/

open Real

namespace GasAbsorptionWithAnInstantaneousReaction

/-- By Fick's law, the linear profile of dissolved A, which falls from ci at the interface to zero at the reaction plane, gives the flux (da/dl)·(ci + db·cb/(nn·da)). -/
theorem fick_flux_of_dissolved_gas_profile (x ci cb nn dl da db flux : ℝ) (hx : 0 < x) (hci : 0 < ci) (hcb : 0 < cb) (hnn : 0 < nn)
    (hdl : 0 < dl) (hda : 0 < da) (hdb : 0 < db)
    (eflux : flux = da / dl * (ci + db * cb / (nn * da))) :
    (-da) * deriv (fun x ↦ ci * (1 - x / (dl * da * ci / (da * ci + db * cb / nn)))) x = flux := by
  subst eflux
  have hder : HasDerivAt (fun x ↦ ci * (1 - x / (dl * da * ci / (da * ci + db * cb / nn)))) _ x :=
    (((hasDerivAt_id' _).div_const (dl * da * ci / (da * ci + db * cb / nn))).const_sub 1).const_mul ci
  rw [hder.deriv]
  field_simp

/-- By Fick's law, the linear hydroxide profile, which rises from zero at the reaction plane to cb at the bulk edge of the film, gives a hydroxide flux towards the plane of nn times the flux of A. -/
theorem hydroxide_flux_eq_stoichiometric_multiple (x ci cb nn dl da db flux : ℝ) (hx : 0 < x) (hci : 0 < ci) (hcb : 0 < cb) (hnn : 0 < nn)
    (hdl : 0 < dl) (hda : 0 < da) (hdb : 0 < db)
    (hne : dl - dl * da * ci / (da * ci + db * cb / nn) ≠ 0)
    (eflux : flux = da / dl * (ci + db * cb / (nn * da))) :
    db * deriv (fun x ↦ cb * (x - dl * da * ci / (da * ci + db * cb / nn)) / (dl - dl * da * ci / (da * ci + db * cb / nn))) x = nn * flux := by
  subst eflux
  have hder : HasDerivAt (fun x ↦ cb * (x - dl * da * ci / (da * ci + db * cb / nn)) / (dl - dl * da * ci / (da * ci + db * cb / nn))) _ x :=
    (((hasDerivAt_id' _).sub_const (dl * da * ci / (da * ci + db * cb / nn))).const_mul cb).div_const (dl - dl * da * ci / (da * ci + db * cb / nn))
  rw [hder.deriv]
  field_simp
  ring

/-- When the bulk hydroxide concentration equals the critical value cst, the expression for the flux of A through both films reduces to g·pp, the gas-film flux at zero interfacial pressure of A. -/
theorem flux_at_critical_hydroxide_eq_gas_film_limit (nn da db g l pp hh cst : ℝ) (hnn : 0 < nn) (hda : 0 < da) (hdb : 0 < db) (hg : 0 < g)
    (hl : 0 < l) (hpp : 0 < pp) (hhh : 0 < hh) (ecst : cst = nn * g * pp * da / (l * db)) :
    g * pp * (1 + cst / (nn * g * pp * da / (l * db)) * (g * hh / l)) / (1 + g * hh / l) = g * pp := by
  subst ecst
  field_simp

end GasAbsorptionWithAnInstantaneousReaction
